import Mathlib

/-!
# Silane growth on four-site groups: cycle time, monohydride balance and H₂ flux

Silicon grows from SiH₄ on independent groups of four sites (Ns sites per area). A group adsorbs SiH₄ as SiH₂ + 2 H at rate 4·aa with four empty sites, aa with three. Two SiH₂ react to 2 SiH + H₂ at rate qs; monohydride hydrogen desorbs as H₂ at rate ks per atom. Under steady supply a group completes Js cycles (empty to empty) per unit time.

Under instantaneous pulses of period Ts, with periodic coverages, ts is the time since the last pulse and Γ the growth per pulse in monolayers. With L(u) = 1/(1 − exp(−u·Ts)), ek = L(ks)·exp(−ks·ts) and eq = L(qs)·exp(−qs·ts). The probability that a group holds two SiH₂ is 2Γ·eq, and Hs = 2·ek + qs/(qs − ks)·(ek − eq) is the monohydride coverage divided by Γ. Rates and times are positive, and qs ≠ ks.
-/

open Real

namespace SilaneGrowthOnFourSiteGroups

/-- The expression on the left, which is the mean cycle time under pulses with each term replaced by its short-period value at fixed mean supply, equals the steady cycle time 1/Js = 5/(4·aa) + 2/ks + 1/qs + qs/(2·ks·(ks + qs)). -/
theorem short_period_expression_eq_steady_cycle_time (aa ks qs Js : ℝ) (haa : 0 < aa) (hks : 0 < ks) (hqs : 0 < qs) (hne : qs - ks ≠ 0)
    (eJs : Js = 1 / (5 / (4 * aa) + 2 / ks + 1 / qs + qs / (2 * ks * (ks + qs)))) :
    5 / (4 * aa) + 2 / ks + (qs / ks - ks / qs - qs / (2 * ks) + ks / (ks + qs)) / (qs - ks) = 1 / Js := by
  subst eJs
  field_simp
  ring

/-- Between pulses the scaled monohydride coverage Hs has the derivative −ks·Hs + qs·eq with respect to ts: loss by first-order desorption plus gain from the dihydride reaction. -/
theorem monohydride_coverage_satisfies_balance_between_pulses (ks qs ts Ts ek eq Hs : ℝ) (hks : 0 < ks) (hqs : 0 < qs) (hts : 0 < ts) (hTs : 0 < Ts)
    (hne : 1 - exp ((-ks) * Ts) ≠ 0) (hne1 : 1 - exp ((-qs) * Ts) ≠ 0) (hne2 : qs - ks ≠ 0)
    (eek : ek = exp ((-ks) * ts) / (1 - exp ((-ks) * Ts)))
    (eeq : eq = exp ((-qs) * ts) / (1 - exp ((-qs) * Ts)))
    (eHs : Hs = 2 * ek + qs / (qs - ks) * (ek - eq)) :
    deriv (fun ts ↦ 2 * (exp ((-ks) * ts) / (1 - exp ((-ks) * Ts))) + qs / (qs - ks) * (exp ((-ks) * ts) / (1 - exp ((-ks) * Ts)) - exp ((-qs) * ts) / (1 - exp ((-qs) * Ts)))) ts = (-ks) * Hs + qs * eq := by
  subst eHs eeq eek
  have hder : HasDerivAt (fun ts ↦ 2 * (exp ((-ks) * ts) / (1 - exp ((-ks) * Ts))) + qs / (qs - ks) * (exp ((-ks) * ts) / (1 - exp ((-ks) * Ts)) - exp ((-qs) * ts) / (1 - exp ((-qs) * Ts)))) _ ts :=
    ((((hasDerivAt_id' _).const_mul (-ks)).exp.div_const (1 - exp ((-ks) * Ts))).const_mul 2).fun_add (((((hasDerivAt_id' _).const_mul (-ks)).exp.div_const (1 - exp ((-ks) * Ts))).fun_sub (((hasDerivAt_id' _).const_mul (-qs)).exp.div_const (1 - exp ((-qs) * Ts)))).const_mul (qs / (qs - ks)))
  rw [hder.deriv]
  field_simp
  ring

/-- The H₂ flux divided by Ns·Γ, made of qs·eq/2 from the dihydride reaction and ks·Hs/2 from monohydride desorption, equals half the sum of the exponentials ks·ek and qs·eq with weights (3·qs − 2·ks)/(qs − ks) and (qs − 2·ks)/(qs − ks), respectively. -/
theorem hydrogen_flux_eq_weighted_sum_of_two_exponentials (ks qs ts Ts ek eq Hs : ℝ) (hks : 0 < ks) (hqs : 0 < qs) (hts : 0 < ts) (hTs : 0 < Ts)
    (hne : 1 - exp ((-ks) * Ts) ≠ 0) (hne1 : 1 - exp ((-qs) * Ts) ≠ 0) (hne2 : qs - ks ≠ 0)
    (eek : ek = exp ((-ks) * ts) / (1 - exp ((-ks) * Ts)))
    (eeq : eq = exp ((-qs) * ts) / (1 - exp ((-qs) * Ts)))
    (eHs : Hs = 2 * ek + qs / (qs - ks) * (ek - eq)) :
    qs * eq / 2 + ks * Hs / 2 = ((3 * qs - 2 * ks) / (qs - ks) * ks * ek + (qs - 2 * ks) / (qs - ks) * qs * eq) / 2 := by
  subst eHs eeq eek
  field_simp
  ring

end SilaneGrowthOnFourSiteGroups
